import Mathlib

/-!
# Vacancies in a temperature gradient and on the fcc lattice

In a pure fcc metal, atoms move by exchange with vacancies, which form a dilute ideal solution. H1 and S1 are the formation enthalpy and the formation entropy (without mixing) of a vacancy, each divided by Boltzmann's constant k.

In the first theorem x is the position, the temperature is T = T1 + g1·x, and the vacancy fraction is S1·exp(−b·x), so the number S1 also serves as the fraction at x = 0. In the second, T1 is the temperature itself, and the vacancies are in equilibrium, with chemical potential zero.

In the third, y and z are two of the three angles that serve as Fourier variables for a vacancy's random walk. With α as the third angle, one minus the mean phase factor of a jump is P − R·cos α, where P = 1 − (cos y·cos z)/3 and R = (cos y + cos z)/3.
-/

open Real

namespace VacanciesInATemperatureGradientAnd

/-- The temperature T times the position derivative of the vacancy chemical potential divided by kT is the sum of a composition part, −b·T, and an enthalpy part, −H1·g1/T. -/
theorem temperature_mul_deriv_vacancy_potential_over_temperature (T1 H1 S1 b g1 x : ℝ) (hT1 : 0 < T1) (hH1 : 0 < H1) (hS1 : 0 < S1) (hb : 0 < b)
    (hg1 : 0 < g1) (hx : 0 < x) :
    (T1 + g1 * x) * deriv (fun x ↦ H1 / (T1 + g1 * x) - S1 + log (S1 * exp ((-b) * x))) x = (-b) * (T1 + g1 * x) - H1 * g1 / (T1 + g1 * x) := by
  have hder : HasDerivAt (fun x ↦ H1 / (T1 + g1 * x) - S1 + log (S1 * exp ((-b) * x))) _ x :=
    (((hasDerivAt_const _ H1).fun_div (((hasDerivAt_id' _).const_mul g1).const_add T1) (by positivity)).sub_const S1).fun_add ((((hasDerivAt_id' _).const_mul (-b)).exp.const_mul S1).log (by positivity))
  rw [hder.deriv]
  field_simp
  ring

/-- The derivative of the logarithm of the equilibrium vacancy fraction with respect to temperature is H1/T1². -/
theorem deriv_log_equilibrium_vacancy_fraction (T1 H1 S1 : ℝ) (hT1 : 0 < T1) (hH1 : 0 < H1) (hS1 : 0 < S1) :
    deriv (fun T1 ↦ log (exp ((-(H1 - T1 * S1)) / T1))) T1 = H1 / T1 ^ 2 := by
  have hder : HasDerivAt (fun T1 ↦ log (exp ((-(H1 - T1 * S1)) / T1))) _ T1 :=
    ((((hasDerivAt_id' _).mul_const S1).const_sub H1).fun_neg.fun_div (hasDerivAt_id' _) (by positivity)).exp.log (by positivity)
  rw [hder.deriv]
  field_simp
  ring

/-- For the vacancy walk on the fcc lattice, 9·(P² − R²) is the product of two factors, 4 − (1 + cos y)·(1 + cos z) and 4 − (1 − cos y)·(1 − cos z). -/
theorem fcc_walk_sq_sub_sq_eq_product (y z : ℝ) (hy : 0 < y) (hz : 0 < z) :
    (3 - cos y * cos z) ^ 2 - (cos y + cos z) ^ 2 = (4 - (1 + cos y) * (1 + cos z)) * (4 - (1 - cos y) * (1 - cos z)) := by
  ring

end VacanciesInATemperatureGradientAnd
